import Mathlib

/-!
# Conversion and gel point of a metal-oxo hydroxide film in water vapour

In a metal-oxo hydroxide film, M–OH sites on different clusters condense into bridges, 2 MOH ⇌ MOM + H₂O, in equilibrium with water vapour. Free sites and bridges behave as ideal solutes, and the vapour is an ideal gas. The clusters stay intact, their sites react independently and with equal probability, and finite networks contain no closed rings.

The conversion p is the fraction of sites that are condensed, ct is the total concentration of sites, free and bridged, and aw is the water activity, the partial pressure of water divided by its saturation pressure. With the equilibrium constant K = [MOM]·aw/[MOH]², q stands for 2K·ct/aw. Each cluster has x condensable sites, an integer of at least 3, and a gel exists when p exceeds 1/(x − 1).
-/

open Real

namespace ConversionAndGelPointOfA

/-- With the bridge concentration p·ct/2 and the free-site concentration (1 − p)·ct inserted into K, the quantity 2K·ct/aw equals p/(1 − p)². -/
theorem equilibrium_constant_in_terms_of_conversion (p ct aw : ℝ) (hp : 0 < p) (hct : 0 < ct) (haw : 0 < aw) (hne : ((1 - p) * ct) ^ 2 ≠ 0)
    (hne1 : (1 - p) ^ 2 ≠ 0) :
    2 * ct / aw * (p * ct / 2 * aw / ((1 - p) * ct) ^ 2) = p / (1 - p) ^ 2 := by
  field_simp

/-- The derivative of p/(1 − p)² with respect to the conversion p is (1 + p)/(1 − p)³. -/
theorem deriv_conversion_ratio (p : ℝ) (hp : 0 < p) (hne : (1 - p) ^ 2 ≠ 0) (hne1 : (1 - p) ^ 3 ≠ 0) :
    deriv (fun p ↦ p / (1 - p) ^ 2) p = (1 + p) / (1 - p) ^ 3 := by
  have hder : HasDerivAt (fun p ↦ p / (1 - p) ^ 2) _ p :=
    (hasDerivAt_id' _).fun_div (((hasDerivAt_id' _).const_sub 1).fun_pow 2) hne
  rw [hder.deriv]
  grind

/-- The conversion p = (2q + 1 − √(4q + 1))/(2q) satisfies the equilibrium condition p/(1 − p)² = q. -/
theorem explicit_conversion_satisfies_equilibrium (q : ℝ) (hq : 0 < q) (hne : (1 - (2 * q + 1 - √(4 * q + 1)) / (2 * q)) ^ 2 ≠ 0) :
    (2 * q + 1 - √(4 * q + 1)) / (2 * q) / (1 - (2 * q + 1 - √(4 * q + 1)) / (2 * q)) ^ 2 = q := by
  grind

/-- At the critical conversion p = 1/(x − 1), the ratio p/(1 − p)² equals (x − 1)/(x − 2)². -/
theorem conversion_ratio_at_gel_point (x : ℝ) (hx : 0 < x) (hne : (1 - 1 / (x - 1)) ^ 2 ≠ 0) (hne1 : x - 1 ≠ 0)
    (hne2 : (x - 2) ^ 2 ≠ 0) :
    1 / (x - 1) / (1 - 1 / (x - 1)) ^ 2 = (x - 1) / (x - 2) ^ 2 := by
  field_simp
  ring

end ConversionAndGelPointOfA
